import Mathlib

/-!
# Relaxation length and steady profiles of coupled interstitials and vacancies in silicon

Interstitials and vacancies in silicon (concentrations C_I, C_V; equilibrium values cI, cV; excesses uu, vv; diffusivities dI, dV) recombine at the net rate kk·(C_I·C_V − cI·cV). The linearized steady profiles and their decay length L, with iL2 = 1/L² = kk·(cV/dI + cI/dV), are taken as given. Both rs and r denote the capacity ratio dI·cI/(dV·cV). Depth x and wafer thickness lam are in units of L.

The front face holds vacancies at equilibrium and the relative interstitial excess at t (in the first theorem, t instead scales uu and vv). A wafer's back face holds both species at equilibrium. In a half-space, aH and bH are the relative excesses uu/cI and vv/cV.

A tracer dopant owes the fraction ph of its equilibrium diffusivity to interstitials and the rest to vacancies, each part being proportional to its defect's concentration.
-/

open Real

namespace RelaxationLengthAndSteadyProfilesOf

/-- With the concentrations cI + t·uu and cV + t·vv, the derivative of the net recombination rate with respect to t at equilibrium (t = 0) is kk·(cV·uu + cI·vv). -/
theorem linearized_recombination_rate (cI cV kk uu vv : ℝ) (hcI : 0 < cI) (hcV : 0 < cV) (hkk : 0 < kk) (huu : 0 < uu)
    (hvv : 0 < vv) :
    deriv (fun t ↦ kk * ((cI + t * uu) * (cV + t * vv) - cI * cV)) 0 = kk * (cV * uu + cI * vv) := by
  have hder : HasDerivAt (fun t ↦ kk * ((cI + t * uu) * (cV + t * vv) - cI * cV)) _ 0 :=
    (((((hasDerivAt_id' _).mul_const uu).const_add cI).fun_mul (((hasDerivAt_id' _).mul_const vv).const_add cV)).sub_const (cI * cV)).const_mul kk
  rw [hder.deriv]
  ring

/-- The inverse square decay length 1/L² equals (1 + rs) times kk·cV/dI, the inverse square diffusion length of an interstitial among equilibrium vacancies. -/
theorem inverse_square_decay_length_via_capacity_ratio (dI dV cI cV kk iL2 rs : ℝ) (hdI : 0 < dI) (hdV : 0 < dV) (hcI : 0 < cI) (hcV : 0 < cV)
    (hkk : 0 < kk) (eiL2 : iL2 = kk * (cV / dI + cI / dV)) (ers : rs = dI * cI / (dV * cV)) :
    iL2 = (1 + rs) * kk * cV / dI := by
  subst ers eiL2
  field_simp

/-- At fixed diffusivities and equilibrium concentrations, ∂ln L/∂ln kk = −1/2. -/
theorem decay_length_exponent_in_recombination_coefficient (dI dV cI cV kk : ℝ) (hdI : 0 < dI) (hdV : 0 < dV) (hcI : 0 < cI) (hcV : 0 < cV)
    (hkk : 0 < kk) :
    kk * deriv (fun kk ↦ (-log (kk * (cV / dI + cI / dV))) / 2) kk = (-1) / 2 := by
  have hder : HasDerivAt (fun kk ↦ (-log (kk * (cV / dI + cI / dV))) / 2) _ kk :=
    (((hasDerivAt_id' _).mul_const (cV / dI + cI / dV)).log (by positivity)).fun_neg.div_const 2
  rw [hder.deriv]
  field_simp

/-- With the other constants fixed, including kk, ∂ln L/∂ln dI = 1/(2(1 + rs)). -/
theorem decay_length_exponent_in_interstitial_diffusivity (dI dV cI cV kk rs : ℝ) (hdI : 0 < dI) (hdV : 0 < dV) (hcI : 0 < cI) (hcV : 0 < cV)
    (hkk : 0 < kk) (ers : rs = dI * cI / (dV * cV)) :
    dI * deriv (fun dI ↦ (-log (kk * (cV / dI + cI / dV))) / 2) dI = 1 / (2 * (1 + rs)) := by
  subst ers
  have hder : HasDerivAt (fun dI ↦ (-log (kk * (cV / dI + cI / dV))) / 2) _ dI :=
    (((((hasDerivAt_const _ cV).fun_div (hasDerivAt_id' _) (by positivity)).add_const (cI / dV)).const_mul kk).log (by positivity)).fun_neg.div_const 2
  rw [hder.deriv]
  field_simp
  ring

/-- With the other constants fixed, ∂ln L/∂ln cV = −1/(2(1 + rs)). -/
theorem decay_length_exponent_in_equilibrium_vacancy_concentration (dI dV cI cV kk rs : ℝ) (hdI : 0 < dI) (hdV : 0 < dV) (hcI : 0 < cI) (hcV : 0 < cV)
    (hkk : 0 < kk) (ers : rs = dI * cI / (dV * cV)) :
    cV * deriv (fun cV ↦ (-log (kk * (cV / dI + cI / dV))) / 2) cV = (-1) / (2 * (1 + rs)) := by
  subst ers
  have hder : HasDerivAt (fun cV ↦ (-log (kk * (cV / dI + cI / dV))) / 2) _ cV :=
    (((((hasDerivAt_id' _).div_const dI).add_const (cI / dV)).const_mul kk).log (by positivity)).fun_neg.div_const 2
  rw [hder.deriv]
  field_simp

/-- With the other constants fixed, including kk, ∂ln L/∂ln dV = rs/(2(1 + rs)). -/
theorem decay_length_exponent_in_vacancy_diffusivity (dI dV cI cV kk rs : ℝ) (hdI : 0 < dI) (hdV : 0 < dV) (hcI : 0 < cI) (hcV : 0 < cV)
    (hkk : 0 < kk) (ers : rs = dI * cI / (dV * cV)) :
    dV * deriv (fun dV ↦ (-log (kk * (cV / dI + cI / dV))) / 2) dV = rs / (2 * (1 + rs)) := by
  subst ers
  have hder : HasDerivAt (fun dV ↦ (-log (kk * (cV / dI + cI / dV))) / 2) _ dV :=
    (((((hasDerivAt_const _ cI).fun_div (hasDerivAt_id' _) (by positivity)).const_add (cV / dI)).const_mul kk).log (by positivity)).fun_neg.div_const 2
  rw [hder.deriv]
  field_simp
  ring

/-- With the other constants fixed, ∂ln L/∂ln cI = −rs/(2(1 + rs)). -/
theorem decay_length_exponent_in_equilibrium_interstitial_concentration (dI dV cI cV kk rs : ℝ) (hdI : 0 < dI) (hdV : 0 < dV) (hcI : 0 < cI) (hcV : 0 < cV)
    (hkk : 0 < kk) (ers : rs = dI * cI / (dV * cV)) :
    cI * deriv (fun cI ↦ (-log (kk * (cV / dI + cI / dV))) / 2) cI = (-rs) / (2 * (1 + rs)) := by
  subst ers
  have hder : HasDerivAt (fun cI ↦ (-log (kk * (cV / dI + cI / dV))) / 2) _ cI :=
    (((((hasDerivAt_id' _).div_const dV).const_add (cV / dI)).const_mul kk).log (by positivity)).fun_neg.div_const 2
  rw [hder.deriv]
  field_simp

/-- For the half-space profiles, the combination r·aH − bH of the relative excesses equals r·t at every depth x > 0. -/
theorem half_space_weighted_excess_difference_is_constant (r x t aH bH : ℝ) (hr : 0 < r) (hx : 0 < x) (ht : 0 < t)
    (eaH : aH = t * (r + exp (-x)) / (1 + r))
    (ebH : bH = (-t) * r * (1 - exp (-x)) / (1 + r)) :
    r * aH - bH = r * t := by
  subst ebH eaH
  field_simp
  ring

/-- The length read from the local logarithmic slope of the half-space interstitial excess, −aH/(daH/dx), is 1 + r·exp(x) in units of L. -/
theorem half_space_logarithmic_slope_length (r x t aH : ℝ) (hr : 0 < r) (hx : 0 < x) (ht : 0 < t)
    (hne : deriv (fun x ↦ t * (r + exp (-x)) / (1 + r)) x ≠ 0)
    (eaH : aH = t * (r + exp (-x)) / (1 + r)) :
    (-aH) / deriv (fun x ↦ t * (r + exp (-x)) / (1 + r)) x = 1 + r * exp x := by
  subst eaH
  have hder : HasDerivAt (fun x ↦ t * (r + exp (-x)) / (1 + r)) _ x :=
    (((hasDerivAt_id' _).fun_neg.exp.const_add r).const_mul t).div_const (1 + r)
  rw [hder.deriv]
  simp only [Real.exp_add, Real.exp_sub, Real.exp_neg]
  field_simp
  ring

/-- For the half-space profiles, the relative change ph·aH + (1 − ph)·bH of the dopant diffusivity equals t/(1 + r) times the difference between the decaying term (ph + (1 − ph)·r)·exp(−x) and the constant (1 − 2·ph)·r. -/
theorem half_space_dopant_diffusivity_change (r x t ph aH bH : ℝ) (hr : 0 < r) (hx : 0 < x) (ht : 0 < t) (hph : 0 < ph)
    (eaH : aH = t * (r + exp (-x)) / (1 + r))
    (ebH : bH = (-t) * r * (1 - exp (-x)) / (1 + r)) :
    ph * aH + (1 - ph) * bH = t / (1 + r) * ((ph + (1 - ph) * r) * exp (-x) - (1 - 2 * ph) * r) := by
  subst ebH eaH
  ring

/-- In a wafer of thickness lam, the profile of the relative interstitial excess takes the prescribed value t at the front face x = 0. -/
theorem wafer_interstitial_profile_meets_front_condition (r t lam : ℝ) (hr : 0 < r) (ht : 0 < t) (hlam : 0 < lam) :
    (t * sinh (lam - 0) / sinh lam + r * t * (1 - 0 / lam)) / (1 + r) = t := by
  field_simp
  ring

/-- For the wafer profiles, the interstitial flux minus the vacancy flux, divided by dI·cI·t/W with the thickness W = lam·L, equals 1 independently of depth. -/
theorem wafer_flux_difference_is_constant (r x t lam : ℝ) (hr : 0 < r) (hx : 0 < x) (ht : 0 < t) (hlam : 0 < lam) :
    (-lam) * (deriv (fun x ↦ (t * sinh (lam - x) / sinh lam + r * t * (1 - x / lam)) / (1 + r)) x - deriv (fun x ↦ (r * (t * sinh (lam - x) / sinh lam) - r * t * (1 - x / lam)) / (1 + r)) x / r) / t = 1 := by
  have hder1 : HasDerivAt (fun x ↦ (t * sinh (lam - x) / sinh lam + r * t * (1 - x / lam)) / (1 + r)) _ x :=
    (((((hasDerivAt_id' _).const_sub lam).sinh.const_mul t).div_const (sinh lam)).fun_add ((((hasDerivAt_id' _).div_const lam).const_sub 1).const_mul (r * t))).div_const (1 + r)
  have hder2 : HasDerivAt (fun x ↦ (r * (t * sinh (lam - x) / sinh lam) - r * t * (1 - x / lam)) / (1 + r)) _ x :=
    ((((((hasDerivAt_id' _).const_sub lam).sinh.const_mul t).div_const (sinh lam)).const_mul r).fun_sub ((((hasDerivAt_id' _).div_const lam).const_sub 1).const_mul (r * t))).div_const (1 + r)
  rw [hder1.deriv, hder2.deriv]
  field_simp
  ring

end RelaxationLengthAndSteadyProfilesOf
